import Mathlib

/-!
# Hydrogen leak in a well-mixed gas box

Pure hydrogen leaks at a constant rate into a gas box, hydrogen-free make-up air enters at a constant rate, and gas leaves through the exhaust alone. The gas is an ideal mixture, well mixed, at constant uniform temperature and pressure, without reaction or adsorption.

Vol is the free gas volume of the box. G is the volume flow of the leak and Q that of the make-up air, both at the temperature and pressure of the box. X, Y and Z are volume fractions of hydrogen in the box at time t: X with the leak open and no hydrogen at the start, Y with the leak open and the fraction x0 at the start, Z after the leak has been closed. For Z, t counts from the closure and x0 is the fraction at that moment.
-/

open Real

namespace HydrogenLeakInAWellMixed

/-- The build-up formula for X satisfies the hydrogen balance with the leak open: Vol times the time derivative of the fraction equals G − (Q + G) · X. -/
theorem buildup_satisfies_hydrogen_balance (G Q Vol t X : ℝ) (hG : 0 < G) (hQ : 0 < Q) (hVol : 0 < Vol) (ht : 0 < t)
    (eX : X = G / (Q + G) * (1 - exp ((-(Q + G)) * t / Vol))) :
    Vol * deriv (fun t ↦ G / (Q + G) * (1 - exp ((-(Q + G)) * t / Vol))) t = G - (Q + G) * X := by
  subst eX
  have hder : HasDerivAt (fun t ↦ G / (Q + G) * (1 - exp ((-(Q + G)) * t / Vol))) _ t :=
    ((((hasDerivAt_id' _).const_mul (-(Q + G))).div_const Vol).exp.const_sub 1).const_mul (G / (Q + G))
  rw [hder.deriv]
  field_simp
  ring

/-- The build-up formula for X gives a hydrogen fraction of zero at t = 0. -/
theorem buildup_starts_at_zero (G Q Vol : ℝ) (hG : 0 < G) (hQ : 0 < Q) (hVol : 0 < Vol) :
    G / (Q + G) * (1 - exp ((-(Q + G)) * 0 / Vol)) = 0 := by
  norm_num

/-- With no make-up air (Q = 0), the build-up formula for X reduces to 1 − exp(−G · t / Vol). -/
theorem buildup_without_makeup_air (G Vol t : ℝ) (hG : 0 < G) (hVol : 0 < Vol) (ht : 0 < t) (hne : 0 + G ≠ 0) :
    G / (0 + G) * (1 - exp ((-(0 + G)) * t / Vol)) = 1 - exp ((-G) * t / Vol) := by
  field_simp
  ring

/-- The formula for Y, with the initial fraction x0, satisfies the hydrogen balance with the leak open: Vol times the time derivative of the fraction equals G − (Q + G) · Y. -/
theorem buildup_from_initial_fraction_satisfies_hydrogen_balance (G Q Vol t x0 Y : ℝ) (hG : 0 < G) (hQ : 0 < Q) (hVol : 0 < Vol) (ht : 0 < t)
    (hx0 : 0 < x0) (eY : Y = G / (Q + G) + (x0 - G / (Q + G)) * exp ((-(Q + G)) * t / Vol)) :
    Vol * deriv (fun t ↦ G / (Q + G) + (x0 - G / (Q + G)) * exp ((-(Q + G)) * t / Vol)) t = G - (Q + G) * Y := by
  subst eY
  have hder : HasDerivAt (fun t ↦ G / (Q + G) + (x0 - G / (Q + G)) * exp ((-(Q + G)) * t / Vol)) _ t :=
    ((((hasDerivAt_id' _).const_mul (-(Q + G))).div_const Vol).exp.const_mul (x0 - G / (Q + G))).const_add (G / (Q + G))
  rw [hder.deriv]
  field_simp
  ring

/-- The formula for Y gives the hydrogen fraction x0 at t = 0. -/
theorem buildup_from_initial_fraction_starts_at_x0 (G Q Vol x0 : ℝ) (hG : 0 < G) (hQ : 0 < Q) (hVol : 0 < Vol) (hx0 : 0 < x0) :
    G / (Q + G) + (x0 - G / (Q + G)) * exp ((-(Q + G)) * 0 / Vol) = x0 := by
  norm_num

/-- The exponential decay formula for Z satisfies the hydrogen balance with the leak closed: Vol times the time derivative of the fraction equals −Q · Z. -/
theorem decay_after_closure_satisfies_hydrogen_balance (Q Vol t x0 Z : ℝ) (hQ : 0 < Q) (hVol : 0 < Vol) (ht : 0 < t) (hx0 : 0 < x0)
    (eZ : Z = x0 * exp ((-Q) * t / Vol)) :
    Vol * deriv (fun t ↦ x0 * exp ((-Q) * t / Vol)) t = (-Q) * Z := by
  subst eZ
  have hder : HasDerivAt (fun t ↦ x0 * exp ((-Q) * t / Vol)) _ t :=
    (((hasDerivAt_id' _).const_mul (-Q)).div_const Vol).exp.const_mul x0
  rw [hder.deriv]
  field_simp

end HydrogenLeakInAWellMixed
